import Mathlib

/-!
# Apparent Hall density and mobility of two parallel electron layers

A Hall measurement on an AlGaAs/GaAs stack contacts two electron layers in parallel, the channel and the doped barrier. Both layers see the same in-plane field, each has a single mobility and a Hall factor of one, and the magnetic field is weak (mobility times field much less than one). The sheet densities are p for the channel and s for the barrier; the mobilities are v for the channel and w for the barrier. All four are positive. The apparent Hall mobility is um = (p v² + s w²)/(p v + s w), and the apparent sheet density is (p v + s w)/um.
-/

open Real

namespace ApparentHallDensityAndMobilityOf

/-- The derivative of the apparent sheet density with respect to the barrier's sheet density, at fixed channel density and fixed mobilities, is 1 − (1 − w/um)². -/
theorem deriv_apparent_density_wrt_barrier_density (p s v w um : ℝ) (hp : 0 < p) (hs : 0 < s) (hv : 0 < v) (hw : 0 < w)
    (eum : um = (p * v ^ 2 + s * w ^ 2) / (p * v + s * w)) :
    deriv (fun s ↦ (p * v + s * w) / ((p * v ^ 2 + s * w ^ 2) / (p * v + s * w))) s = 1 - (1 - w / um) ^ 2 := by
  subst eum
  have hder : HasDerivAt (fun s ↦ (p * v + s * w) / ((p * v ^ 2 + s * w ^ 2) / (p * v + s * w))) _ s :=
    (((hasDerivAt_id' _).mul_const w).const_add (p * v)).fun_div ((((hasDerivAt_id' _).mul_const (w ^ 2)).const_add (p * v ^ 2)).fun_div (((hasDerivAt_id' _).mul_const w).const_add (p * v)) (by positivity)) (by positivity)
  rw [hder.deriv]
  field_simp
  ring

/-- The derivative of the apparent Hall mobility with respect to the barrier's mobility, at fixed channel mobility and fixed sheet densities, is s (2w − um)/(p v + s w). -/
theorem deriv_apparent_mobility_wrt_barrier_mobility (p s v w um : ℝ) (hp : 0 < p) (hs : 0 < s) (hv : 0 < v) (hw : 0 < w)
    (eum : um = (p * v ^ 2 + s * w ^ 2) / (p * v + s * w)) :
    deriv (fun w ↦ (p * v ^ 2 + s * w ^ 2) / (p * v + s * w)) w = s * (2 * w - um) / (p * v + s * w) := by
  subst eum
  have hder : HasDerivAt (fun w ↦ (p * v ^ 2 + s * w ^ 2) / (p * v + s * w)) _ w :=
    ((((hasDerivAt_id' _).fun_pow 2).const_mul s).const_add (p * v ^ 2)).fun_div (((hasDerivAt_id' _).const_mul s).const_add (p * v)) (by positivity)
  rw [hder.deriv]
  field_simp
  ring

/-- The derivative of the apparent sheet density with respect to the channel's mobility, at fixed barrier mobility and fixed sheet densities, is (2p/um)(1 − v/um). -/
theorem deriv_apparent_density_wrt_channel_mobility (p s v w um : ℝ) (hp : 0 < p) (hs : 0 < s) (hv : 0 < v) (hw : 0 < w)
    (eum : um = (p * v ^ 2 + s * w ^ 2) / (p * v + s * w)) :
    deriv (fun v ↦ (p * v + s * w) / ((p * v ^ 2 + s * w ^ 2) / (p * v + s * w))) v = 2 * p / um * (1 - v / um) := by
  subst eum
  have hder : HasDerivAt (fun v ↦ (p * v + s * w) / ((p * v ^ 2 + s * w ^ 2) / (p * v + s * w))) _ v :=
    (((hasDerivAt_id' _).const_mul p).add_const (s * w)).fun_div (((((hasDerivAt_id' _).fun_pow 2).const_mul p).add_const (s * w ^ 2)).fun_div (((hasDerivAt_id' _).const_mul p).add_const (s * w)) (by positivity)) (by positivity)
  rw [hder.deriv]
  field_simp
  ring

end ApparentHallDensityAndMobilityOf
